import Mathlib

/-!
# Hole capture by an oxide defect through a hidden intermediate state

An oxide defect captures a hole by going from its initial state 1 through an intermediate state M to the captured state 2. The rates are a for 1 → M, b for the return M → 1 and c for M → 2. They are constant, and each transition depends on the present state alone. States 1 and M give the same drain current, so M stays hidden. The capture time is the time of first arrival in 2 after a start in 1 at time zero.

mt is the mean capture time, and dev is 1 minus the squared coefficient of variation (variance divided by squared mean) of the capture time. t is the time since the start. u and w are the fast and the slow rate of the capture-time distribution, with u + w = a + b + c and u·w = a·c.
-/

open Real

namespace HoleCaptureByAnOxideDefect

/-- The squared sum of the three rates minus four times the product of the forward rates a and c equals (a − c)² + b² + 2b(a + c). -/
theorem discriminant_eq_sum_of_rate_terms (a b c : ℝ) (ha : 0 < a) (hb : 0 < b) (hc : 0 < c) :
    (a + b + c) ^ 2 - 4 * a * c = (a - c) ^ 2 + b ^ 2 + 2 * b * (a + c) := by
  ring

/-- The time derivative of the two-exponential probability of capture by time t is the capture-time density u·w/(u − w)·(exp(−w·t) − exp(−u·t)), for different rates u and w. -/
theorem deriv_capture_probability_eq_density (t u w : ℝ) (ht : 0 < t) (hu : 0 < u) (hw : 0 < w) (hne : u - w ≠ 0) :
    deriv (fun t ↦ 1 - (u * exp ((-w) * t) - w * exp ((-u) * t)) / (u - w)) t = u * w / (u - w) * (exp ((-w) * t) - exp ((-u) * t)) := by
  have hder : HasDerivAt (fun t ↦ 1 - (u * exp ((-w) * t) - w * exp ((-u) * t)) / (u - w)) _ t :=
    (((((hasDerivAt_id' _).const_mul (-w)).exp.const_mul u).fun_sub (((hasDerivAt_id' _).const_mul (-u)).exp.const_mul w)).div_const (u - w)).const_sub 1
  rw [hder.deriv]
  ring

/-- The derivative of the logarithm of the mean capture time with respect to ln a, at fixed b and c, is −(b + c)/(a + b + c). -/
theorem log_sensitivity_of_mean_capture_time_to_a (a b c : ℝ) (ha : 0 < a) (hb : 0 < b) (hc : 0 < c) :
    a * deriv (fun a ↦ log ((a + b + c) / (a * c))) a = (-(b + c)) / (a + b + c) := by
  have hder : HasDerivAt (fun a ↦ log ((a + b + c) / (a * c))) _ a :=
    ((((hasDerivAt_id' _).add_const b).add_const c).fun_div ((hasDerivAt_id' _).mul_const c) (by positivity)).log (by positivity)
  rw [hder.deriv]
  field_simp
  ring

/-- The derivative of the logarithm of the mean capture time with respect to ln b, at fixed a and c, is b/(a + b + c). -/
theorem log_sensitivity_of_mean_capture_time_to_b (a b c : ℝ) (ha : 0 < a) (hb : 0 < b) (hc : 0 < c) :
    b * deriv (fun b ↦ log ((a + b + c) / (a * c))) b = b / (a + b + c) := by
  have hder : HasDerivAt (fun b ↦ log ((a + b + c) / (a * c))) _ b :=
    ((((hasDerivAt_id' _).const_add a).add_const c).div_const (a * c)).log (by positivity)
  rw [hder.deriv]
  field_simp

/-- The derivative of the logarithm of the mean capture time with respect to ln c, at fixed a and b, is −(a + b)/(a + b + c). -/
theorem log_sensitivity_of_mean_capture_time_to_c (a b c : ℝ) (ha : 0 < a) (hb : 0 < b) (hc : 0 < c) :
    c * deriv (fun c ↦ log ((a + b + c) / (a * c))) c = (-(a + b)) / (a + b + c) := by
  have hder : HasDerivAt (fun c ↦ log ((a + b + c) / (a * c))) _ c :=
    (((hasDerivAt_id' _).const_add (a + b)).fun_div ((hasDerivAt_id' _).const_mul a) (by positivity)).log (by positivity)
  rw [hder.deriv]
  field_simp
  ring

/-- The sum of the three rates equals 2 divided by the product of the mean capture time and dev. -/
theorem sum_of_rates_from_mean_and_variation (a b c dev mt : ℝ) (ha : 0 < a) (hb : 0 < b) (hc : 0 < c)
    (edev : dev = 2 * a * c / (a + b + c) ^ 2) (emt : mt = (a + b + c) / (a * c)) :
    2 / (mt * dev) = a + b + c := by
  subst emt edev
  field_simp

/-- The product of the forward rates a and c equals 2 divided by the product of the squared mean capture time and dev. -/
theorem product_of_forward_rates_from_mean_and_variation (a b c dev mt : ℝ) (ha : 0 < a) (hb : 0 < b) (hc : 0 < c)
    (edev : dev = 2 * a * c / (a + b + c) ^ 2) (emt : mt = (a + b + c) / (a * c)) :
    2 / (mt ^ 2 * dev) = a * c := by
  subst emt edev
  field_simp

end HoleCaptureByAnOxideDefect
